import Mathlib

/-!
# Disc thickness, layer count and mixed droplets in spray coating

Droplets land on a flat wafer as a homogeneous Poisson process. Each dries to a uniform disc, and overlapping discs add their thicknesses. A spherical droplet has diameter d, dry volume fraction c0 and spread ratio B (disc diameter divided by d). Its dry volume is v = π·c0·d³/6 and its disc area is a = π·B²·d²/4. In a film of mean dry thickness g, the mean number of discs over a point is a·g/v.

For two independent kinds of droplets, m1 and m2 are the mean numbers of discs of each kind over a point, and t1 and t2 are the disc thicknesses. Poisson statistics, taken as given, yields the mean thickness h = m1·t1 + m2·t2, the thickness variance σ² = m1·t1² + m2·t2², and ln(1/p) = m1 + m2, where p is the probability that a point is bare.
-/

open Real

namespace DiscThicknessLayerCountAndMixed

/-- The thickness of the disc left by one spherical droplet, its dry volume divided by the disc area, equals 2·c0·d/(3·B²). -/
theorem disc_thickness_of_spherical_droplet (d c0 B : ℝ) (hd : 0 < d) (hc0 : 0 < c0) (hB : 0 < B) :
    π * c0 * d ^ 3 / 6 / (π * B ^ 2 * d ^ 2 / 4) = 2 * c0 * d / (3 * B ^ 2) := by
  field_simp
  ring

/-- The mean number of discs over a point, the disc area times the mean film thickness g divided by the dry volume of a droplet, equals 3·B²·g/(2·c0·d). -/
theorem mean_layer_count_from_droplet_parameters (d c0 B g : ℝ) (hd : 0 < d) (hc0 : 0 < c0) (hB : 0 < B) (hg : 0 < g) :
    π * B ^ 2 * d ^ 2 / 4 * g / (π * c0 * d ^ 3 / 6) = 3 * B ^ 2 * g / (2 * c0 * d) := by
  field_simp
  ring

/-- For two kinds of droplets, the expression for σ²·ln(1/p) − h² in terms of the mean disc counts and disc thicknesses equals m1·m2·(t1 − t2)². -/
theorem two_droplet_kinds_variance_pinhole_identity (m1 m2 t1 t2 : ℝ) (hm1 : 0 < m1) (hm2 : 0 < m2) (ht1 : 0 < t1) (ht2 : 0 < t2) :
    (m1 * t1 ^ 2 + m2 * t2 ^ 2) * (m1 + m2) - (m1 * t1 + m2 * t2) ^ 2 = m1 * m2 * (t1 - t2) ^ 2 := by
  ring

end DiscThicknessLayerCountAndMixed
